import Mathlib

/-!
# Landau theory of (√3×√3)R30° ordering in an adsorbed layer

Adsorbates in fcc(111) hollows order into the (√3×√3)R30° pattern, with complex order parameter ψ. The Landau grand potential per site, relative to the disordered state and truncated at fourth order, is r|ψ|² − w(ψ³ + ψ*³) + u|ψ|⁴. At the best phase of ψ it equals Pq = rr·x² − 2·ww·x³ + uu·x⁴, where x = |ψ|, rr = r, ww = |w| and uu = u.

For a mean-field lattice gas, ep is the nearest-neighbour repulsion energy, kT the thermal energy and th the coverage of the disordered state; sig = th(1 − th) and ts = kT/ep. Here r = kT/sig − 3·ep, ws is w with its sign, and uS is u after minimizing over the coverage at fixed chemical potential. The expressions for r, ws and uS are taken as given.
-/

open Real

namespace LandauTheoryOfROrderingIn

/-- For positive amplitude and positive rr, ww and uu, the quartic Landau potential can be written as Pq = x²·[rr − ww²/uu + uu·(x − ww/uu)²]. -/
theorem landau_potential_completed_square (x rr ww uu Pq : ℝ) (hx : 0 < x) (hrr : 0 < rr) (hww : 0 < ww) (huu : 0 < uu)
    (ePq : Pq = rr * x ^ 2 - 2 * ww * x ^ 3 + uu * x ^ 4) :
    Pq = x ^ 2 * (rr - ww ^ 2 / uu + uu * (x - ww / uu) ^ 2) := by
  subst ePq
  field_simp
  ring

/-- At the transition value rr = ww²/uu, the quartic potential evaluated at the barrier amplitude x = ww/(2·uu) equals ww⁴/(16·uu³). -/
theorem landau_potential_at_barrier_amplitude (ww uu : ℝ) (hww : 0 < ww) (huu : 0 < uu) :
    ww ^ 2 / uu * (ww / (2 * uu)) ^ 2 - 2 * ww * (ww / (2 * uu)) ^ 3 + uu * (ww / (2 * uu)) ^ 4 = ww ^ 4 / (16 * uu ^ 3) := by
  field_simp
  ring

/-- The derivative of the lattice-gas coefficient r = kT/(th(1 − th)) − 3·ep with respect to the coverage th, at fixed kT and ep, is −6·ws. -/
theorem coverage_derivative_of_quadratic_coefficient (th ep kT sig ws : ℝ) (hth : 0 < th) (hep : 0 < ep) (hkT : 0 < kT)
    (hne : 6 * sig ^ 2 ≠ 0) (hne1 : th * (1 - th) ≠ 0) (esig : sig = th * (1 - th))
    (ews : ws = kT * (1 - 2 * th) / (6 * sig ^ 2)) :
    deriv (fun th ↦ kT / (th * (1 - th)) - 3 * ep) th = (-6) * ws := by
  subst ews esig
  have hder : HasDerivAt (fun th ↦ kT / (th * (1 - th)) - 3 * ep) _ th :=
    ((hasDerivAt_const _ kT).fun_div ((hasDerivAt_id' _).fun_mul ((hasDerivAt_id' _).const_sub 1)) hne1).sub_const (3 * ep)
  rw [hder.deriv]
  field_simp
  ring

/-- For the lattice gas, with nonzero denominators, ws/uS = (1 − 2·th)(ts + 6·sig)/(3(ts + 6 − 18·sig)). -/
theorem lattice_gas_cubic_to_quartic_ratio (th ep kT sig ts uS ws : ℝ) (hth : 0 < th) (hep : 0 < ep) (hkT : 0 < kT)
    (hne : 2 * sig ^ 2 * (ts + 6 * sig) ≠ 0) (hne1 : 6 * sig ^ 2 ≠ 0) (hne2 : uS ≠ 0)
    (hne3 : 3 * (ts + 6 - 18 * sig) ≠ 0) (esig : sig = th * (1 - th)) (ets : ts = kT / ep)
    (euS : uS = kT * (ts + 6 - 18 * sig) / (2 * sig ^ 2 * (ts + 6 * sig)))
    (ews : ws = kT * (1 - 2 * th) / (6 * sig ^ 2)) :
    ws / uS = (1 - 2 * th) * (ts + 6 * sig) / (3 * (ts + 6 - 18 * sig)) := by
  subst ews euS ets esig
  grind

end LandauTheoryOfROrderingIn
